import Mathlib

/-!
# Magnetic-dipole strengths within 4fᴺ and the orbital and spin g factors

Levels of a 4fᴺ configuration are real superpositions of states |γSLJ⟩. The magnetic moment is −μ_B(g_L L + g_S S), with term-independent g factors xl = g_L and xs = g_S, usually 1 and 2. Ls, Ss, Js are the quantum numbers L, S, J, treated as positive reals.

Within a term, S acts on a level as p_J J, with pJ = p_J = [J(J+1) + S(S+1) − L(L+1)]/[2J(J+1)], so the Landé factor is g_L(1 − p_J) + g_S p_J. The squared reduced element of L + 2S between J and J − 1 is taken as RJ = R_J = [(S+L+1)² − J²][J² − (L−S)²]/(4J); RJnext is R_{J+1}.

Two orthogonal levels of equal J mix two terms, whose p_J values are pa and pb, with coefficients (cos t, sin t) and (−sin t, cos t); the mixing angle t is held fixed.
-/

open Real

namespace MagneticDipoleStrengthsWithinFAnd

/-- For positive L, S and J, the expressions for R_J, R_{J+1} and p_J satisfy the sum rule R_J + R_{J+1} + p_J² J(J+1)(2J+1) = (2J+1)S(S+1). -/
theorem reduced_elements_satisfy_spin_sum_rule (Ls Ss Js RJ RJnext pJ : ℝ) (hLs : 0 < Ls) (hSs : 0 < Ss) (hJs : 0 < Js)
    (eRJ : RJ = ((Ss + Ls + 1) ^ 2 - Js ^ 2) * (Js ^ 2 - (Ls - Ss) ^ 2) / (4 * Js))
    (eRJnext : RJnext = ((Ss + Ls + 1) ^ 2 - (Js + 1) ^ 2) * ((Js + 1) ^ 2 - (Ls - Ss) ^ 2) / (4 * (Js + 1)))
    (epJ : pJ = (Js * (Js + 1) + Ss * (Ss + 1) - Ls * (Ls + 1)) / (2 * Js * (Js + 1))) :
    RJ + RJnext + pJ ^ 2 * Js * (Js + 1) * (2 * Js + 1) = (2 * Js + 1) * Ss * (Ss + 1) := by
  subst epJ eRJnext eRJ
  field_simp
  ring

/-- The expression for R_J vanishes at J = L + S + 1, one step above the highest J of the term. -/
theorem squared_reduced_element_vanishes_above_top_level (Ls Ss : ℝ) (hLs : 0 < Ls) (hSs : 0 < Ss) :
    ((Ss + Ls + 1) ^ 2 - (Ls + Ss + 1) ^ 2) * ((Ls + Ss + 1) ^ 2 - (Ls - Ss) ^ 2) / (4 * (Ls + Ss + 1)) = 0 := by
  ring

end MagneticDipoleStrengthsWithinFAnd
